import Mathlib

/-!
# Lamellae on a striped substrate: correct and faulty contact counts

Symmetric A–B lamellae of period L stand perpendicular to a flat substrate that carries stripes of width L/2 at pitch nL, with an A domain centred on each stripe. The stripes prefer A: s = γ(B,stripe) − γ(A,stripe) > 0, where γ is the interfacial energy per area. The background contrast is γ(A,background) − γ(B,background). The substrate energy of the lamellae, per pitch and per unit length of stripe, is compared with that of a continuous B layer. The correct count puts a background width of (n − 1)L/2 under A. A faulty count puts half of the background, (2n − 1)L/4, under A. The upper edge is the background contrast at which the lamellae and the B layer have equal energy.
-/

open Real

namespace LamellaeOnAStripedSubstrateCorrect

/-- At the background contrast s/(2n − 1), the energy of the B layer minus that of the lamellae, by the correct count, is n s L/(2(2n − 1)). -/
theorem b_layer_minus_lamellae_correct_count (L s n : ℝ) (hL : 0 < L) (hs : 0 < s) (hn : 0 < n) (hne : 2 * n - 1 ≠ 0)
    (hne1 : 2 * (2 * n - 1) ≠ 0) :
    (s - (n - 1) * (s / (2 * n - 1))) * L / 2 = n * s * L / (2 * (2 * n - 1)) := by
  grind

/-- At the same background contrast s/(2n − 1), the faulty count gives s L/4 for the energy of the B layer minus that of the lamellae. -/
theorem b_layer_minus_lamellae_faulty_count (L s n : ℝ) (hL : 0 < L) (hs : 0 < s) (hn : 0 < n) (hne : 2 * n - 1 ≠ 0) :
    s * L / 2 - (2 * n - 1) * (s / (2 * n - 1)) * L / 4 = s * L / 4 := by
  field_simp
  ring

/-- The upper edge by the faulty count, 2s/(2n − 1), differs from the correct one, s/(n − 1), by the fraction 1/(2n − 1) of the correct edge. -/
theorem upper_edge_relative_error (s n : ℝ) (hs : 0 < s) (hn : 0 < n) (hne : s / (n - 1) ≠ 0) (hne1 : 2 * n - 1 ≠ 0)
    (hne2 : n - 1 ≠ 0) :
    1 - 2 * s / (2 * n - 1) / (s / (n - 1)) = 1 / (2 * n - 1) := by
  field_simp
  ring

end LamellaeOnAStripedSubstrateCorrect
